import Mathlib

/-!
# Force and drift of a neutral sphere near a charged fibre

A small neutral sphere of radius s, such as a copper particle, is in air of permittivity ep and viscosity m near a long fibre of radius A with uniform line charge L. At distance r from the fibre's axis the field is L/(2π·ep·r). It induces in the sphere the dipole 4π·ep·B·s³ × field, where B = (ε_r − 1)/(ε_r + 2) for a sphere of relative permittivity ε_r (B = 1 for a perfect conductor). The sphere's energy is −½ × dipole × field, so the radial force, counted positive outwards, is the derivative of +½ × dipole × field with respect to r. The drift speed is the magnitude of this force divided by the drag coefficient 6π·m·s/k, where k is the slip correction. Inertia, gravity, Brownian motion and image forces are neglected. All variables in the theorems are taken positive.
-/

open Real

namespace ForceAndDriftOfANeutral

/-- The derivative of ½ × dipole × field with respect to r, which is the radial force on the sphere, equals −B·L²·s³/(π·ep·r³). -/
theorem radial_force_on_induced_dipole (r s L ep B : ℝ) (hr : 0 < r) (hs : 0 < s) (hL : 0 < L) (hep : 0 < ep) (hB : 0 < B) :
    deriv (fun r ↦ 1 / 2 * 4 * π * ep * B * s ^ 3 * (L / (2 * π * ep * r)) ^ 2) r = (-B) * L ^ 2 * s ^ 3 / (π * ep * r ^ 3) := by
  have hder : HasDerivAt (fun r ↦ 1 / 2 * 4 * π * ep * B * s ^ 3 * (L / (2 * π * ep * r)) ^ 2) _ r :=
    (((hasDerivAt_const _ L).fun_div ((hasDerivAt_id' _).const_mul (2 * π * ep)) (by positivity)).fun_pow 2).const_mul (1 / 2 * 4 * π * ep * B * s ^ 3)
  rw [hder.deriv]
  grind

/-- The inward force at r = A divided by the drag coefficient 6π·m·s/k, which is the inward drift speed there, equals k·B·L²·s²/(6π²·ep·m·A³). -/
theorem inward_drift_speed_at_fibre_radius (s L ep B A m k : ℝ) (hs : 0 < s) (hL : 0 < L) (hep : 0 < ep) (hB : 0 < B) (hA : 0 < A)
    (hm : 0 < m) (hk : 0 < k) :
    (-deriv (fun r ↦ 1 / 2 * 4 * π * ep * B * s ^ 3 * (L / (2 * π * ep * r)) ^ 2) A) * k / (6 * π * m * s) = k * B * L ^ 2 * s ^ 2 / (6 * π ^ 2 * ep * m * A ^ 3) := by
  have hder : HasDerivAt (fun r ↦ 1 / 2 * 4 * π * ep * B * s ^ 3 * (L / (2 * π * ep * r)) ^ 2) _ A :=
    (((hasDerivAt_const _ L).fun_div ((hasDerivAt_id' _).const_mul (2 * π * ep)) (by positivity)).fun_pow 2).const_mul (1 / 2 * 4 * π * ep * B * s ^ 3)
  rw [hder.deriv]
  grind

end ForceAndDriftOfANeutral
